import Mathlib

/-!
# Effect of the ion–ion K-matrix element on direct dissociative recombination

A diatomic ion in its vibrational ground state captures an electron and dissociates. The model has one open ion channel, no closed ones, one dissociative channel and a flat electron continuum, joined by a real coupling V. The cross section is proportional to the probability P = 4·xs/((1 + xs)² + aa²).

Here xs = π²V₀(E)² is the squared ion–dissociative K-matrix element, where V₀(E) is the matrix element of V between the vibrational ground state and the energy-normalised dissociative state at total energy E. The ion–ion K-matrix element is aa = −π PV∫ V₀(E′)²/(E − E′) dE′, with PV the principal value. Taking K to first order in V drops aa and gives 4·xs/(1 + xs)²; weak coupling gives 4·xs. Both xs and aa are proportional to V², and lam is a factor scaling V², hence both of them.
-/

open Real

namespace EffectOfTheIonIonK

/-- For xs > 0, the probability 4·xs/((1 + xs)² + aa²) falls below the first-order K-matrix value 4·xs/(1 + xs)² by the fraction aa²/((1 + xs)² + aa²) of that value. -/
theorem fractional_loss_from_ion_ion_element (aa xs : ℝ) (hxs : 0 < xs) (hne : (1 + xs) ^ 2 + aa ^ 2 ≠ 0) :
    1 - 4 * xs / ((1 + xs) ^ 2 + aa ^ 2) / (4 * xs / (1 + xs) ^ 2) = aa ^ 2 / ((1 + xs) ^ 2 + aa ^ 2) := by
  field_simp
  ring

/-- With V² scaled by lam, the ratio of the probability to its weak-coupling value is 1/((1 + lam·xs)² + (lam·aa)²). For xs > 0, the derivative of this expression with respect to lam at lam = 0 is −2·xs, whatever the ion–ion element aa. -/
theorem slope_of_ratio_to_weak_coupling_independent_of_ion_ion_element (aa xs : ℝ) (hxs : 0 < xs) (hne : (1 + 0 * xs) ^ 2 + (0 * aa) ^ 2 ≠ 0) :
    deriv (fun lam ↦ 1 / ((1 + lam * xs) ^ 2 + (lam * aa) ^ 2)) 0 = (-2) * xs := by
  have hder : HasDerivAt (fun lam ↦ 1 / ((1 + lam * xs) ^ 2 + (lam * aa) ^ 2)) _ 0 :=
    (hasDerivAt_const _ 1).fun_div (((((hasDerivAt_id' _).mul_const xs).const_add 1).fun_pow 2).fun_add (((hasDerivAt_id' _).mul_const aa).fun_pow 2)) (by positivity)
  rw [hder.deriv]
  ring

end EffectOfTheIonIonK
